import Mathlib

/-!
# Fluorine consumption and SiF₂/SiF₄ branching in the etching of silicon by XeF₂

In this model of silicon etching by XeF₂, a surface atom gains F atoms irreversibly, one at a time. As SiF₂ it either desorbs (first-order rate constant kd) or is fluorinated (first-order rate constant kf) and later leaves as SiF₄. It therefore leaves as SiF₂ with probability kd/(kd + kf).

The theorems are algebraic steps. In them, u is the probability, or fraction, of leaving as SiF₂, and w is the fraction leaving as SiF₃ in a variant with this third product. The incident XeF₂ flux ph is proportional to the pressure PP, while kd is independent of pressure. With cross sections s and sf, the states Si, SiF and SiF₃ are each fluorinated with rate constant s·ph, and kf = sf·ph. PH is the pressure at which kf = kd, so kf = kd·PP/PH.
-/

open Real

namespace FluorineConsumptionAndSifSifBranching

/-- For an atom that consumes 2 F atoms with probability u and 4 with probability 1 − u, the mean square 4u + 16(1 − u) minus the square of the mean 4 − 2u equals 4u(1 − u). -/
theorem variance_of_fluorine_consumed_per_atom (u : ℝ) (hu : 0 < u) :
    4 * u + 16 * (1 - u) - (4 - 2 * u) ^ 2 = 4 * u * (1 - u) := by
  ring

/-- For two equally likely kinds of atom with the same kd, one with kf = kd/4 and the other with kf = 4kd, the probabilities of leaving as SiF₂ average to 1/2. -/
theorem mean_sif2_probability_of_two_kinds_eq_half (kd : ℝ) (hkd : 0 < kd) :
    (kd / (kd + kd / 4) + kd / (kd + 4 * kd)) / 2 = 1 / 2 := by
  field_simp
  ring

/-- Inserting the mean of the fluorination rate constants kd/4 and 4kd for kf in kd/(kd + kf) gives 8/25. -/
theorem branching_formula_at_mean_rate_constant_eq_eight_twenty_fifths (kd : ℝ) (hkd : 0 < kd) :
    kd / (kd + (kd / 4 + 4 * kd) / 2) = 8 / 25 := by
  field_simp
  ring

/-- If the fractions u, w and 1 − u − w of the removed silicon leave as SiF₂, SiF₃ and SiF₄, the products carry 4 − 2u − w F atoms per Si atom. -/
theorem fluorine_count_with_sif3_as_third_product (u w : ℝ) (hu : 0 < u) (hw : 0 < w) :
    2 * u + 3 * w + 4 * (1 - u - w) = 4 - 2 * u - w := by
  ring

/-- With kf = kd·PP/PH, the fluorine consumption per removed Si atom, 4 − 2kd/(kd + kf), equals (2PH + 4PP)/(PH + PP). -/
theorem fluorine_consumption_in_terms_of_pressure (kd PP PH : ℝ) (hkd : 0 < kd) (hPP : 0 < PP) (hPH : 0 < PH) :
    4 - 2 * (kd / (kd + kd * PP / PH)) = (2 * PH + 4 * PP) / (PH + PP) := by
  field_simp
  ring

/-- The mean stays of an atom as Si, SiF and SiF₂, plus its mean stay as SiF₃ weighted by the probability of reaching that state, add up to 2/(s·ph) + (1 + sf/s)/(kd + sf·ph). Each mean stay is taken as the reciprocal of the total rate constant for leaving the state. -/
theorem mean_removal_time_in_terms_of_flux (kd s sf ph : ℝ) (hkd : 0 < kd) (hs : 0 < s) (hsf : 0 < sf) (hph : 0 < ph) :
    1 / (s * ph) + 1 / (s * ph) + 1 / (kd + sf * ph) + (1 - kd / (kd + sf * ph)) / (s * ph) = 2 / (s * ph) + (1 + sf / s) / (kd + sf * ph) := by
  field_simp
  ring

end FluorineConsumptionAndSifSifBranching
